import Mathlib

/-!
# Standing-wave modulation of ultraviolet cure in an absorbing film

Monochromatic light falls at normal incidence on an absorbing film over a reflecting substrate. Both media are linear, homogeneous, isotropic and non-magnetic, with constant complex refractive indices n + i·kap (film) and ns + i·ks (substrate). The height above the substrate is z, the vacuum wavenumber is k = 2π/λ, and the film's intensity absorption coefficient is a = 2·k·kap. Seen from the film, the interface has the intensity reflectance R = [(n − ns)² + (kap − ks)²]/[(n + ns)² + (kap + ks)²] and the amplitude reflection coefficient −√R·exp(i·dl), which defines the phase dl. Also, s = −ln √R. The downward and upward waves interfere. The one-photon cure rate is proportional to the squared field modulus, hence to the profile cosh(s + a·z) − cos(2·k·n·z + dl), whose upper envelope is 2·cosh²((s + a·z)/2). All variables except dl are taken positive.
-/

open Real

namespace StandingWaveModulationOfUltravioletCure

/-- The denominator of the interface reflectance R minus its numerator equals 4·(n·ns + kap·ks). -/
theorem reflectance_denominator_minus_numerator (n kap ns ks : ℝ) (hn : 0 < n) (hkap : 0 < kap) (hns : 0 < ns) (hks : 0 < ks) :
    (n + ns) ^ 2 + (kap + ks) ^ 2 - (n - ns) ^ 2 - (kap - ks) ^ 2 = 4 * (n * ns + kap * ks) := by
  ring

/-- The logarithm of cosh²((s + a·z)/2), the upper envelope of the cure-rate profile up to a constant factor, has the derivative a·tanh((s + a·z)/2) with respect to the height z. -/
theorem upper_envelope_log_slope (z a s : ℝ) (hz : 0 < z) (ha : 0 < a) (hs : 0 < s) :
    deriv (fun z ↦ log ((cosh ((s + a * z) / 2)) ^ 2)) z = a * tanh ((s + a * z) / 2) := by
  have hder : HasDerivAt (fun z ↦ log ((cosh ((s + a * z) / 2)) ^ 2)) _ z :=
    (((((hasDerivAt_id' _).const_mul a).const_add s).div_const 2).cosh.fun_pow 2).log (by positivity)
  rw [hder.deriv]
  simp only [Real.sinh_eq, Real.cosh_eq, Real.tanh_eq_sinh_div_cosh]
  field_simp
  ring

/-- The cure-rate profile with absorption, cosh(s + 2·k·kap·z) − cos(2·k·n·z + dl), has the derivative 2·k·n·[sin(2·k·n·z + dl) + (kap/n)·sinh(s + 2·k·kap·z)] with respect to the height z. -/
theorem cure_rate_profile_height_derivative (z s k n kap dl : ℝ) (hz : 0 < z) (hs : 0 < s) (hk : 0 < k) (hn : 0 < n) (hkap : 0 < kap) :
    deriv (fun z ↦ cosh (s + 2 * k * kap * z) - cos (2 * k * n * z + dl)) z = 2 * k * n * (sin (2 * k * n * z + dl) + kap / n * sinh (s + 2 * k * kap * z)) := by
  have hder : HasDerivAt (fun z ↦ cosh (s + 2 * k * kap * z) - cos (2 * k * n * z + dl)) _ z :=
    (((hasDerivAt_id' _).const_mul (2 * k * kap)).const_add s).cosh.fun_sub (((hasDerivAt_id' _).const_mul (2 * k * n)).add_const dl).cos
  rw [hder.deriv]
  field_simp
  ring

end StandingWaveModulationOfUltravioletCure
